import Mathlib

/-!
# Node-to-body voltage fall ratio in a floating-body transistor pillar

An n-channel transistor pillar has a floating p-type body between a bitline and a storage node. After the bitline falls as a step, the pillar acts as an npn transistor with the bitline as emitter, and the voltages of body and node fall further. The capacitances are constant, the bitline has no direct capacitance to the node, and junction leakage and the charge of electrons in transit are neglected.

xb is the total body capacitance, xs the total node capacitance, and xc the capacitance between body and node, included in both. gb is the constant ratio of collector current to base current. Charge balance gives the ratio of the node's voltage fall to the body's, both counted from just after the step, as ks = (gb·xb + xc)/(xs + gb·xc). ex is the local exponent of this ratio in the gain, (gb/ks)·∂ks/∂gb, at fixed capacitances.
-/

open Real

namespace NodeToBodyVoltageFallRatio

/-- At zero current gain, the derivative of the node-to-body fall ratio with respect to the gain is (xb·xs − xc²)/xs². -/
theorem deriv_fall_ratio_wrt_gain_at_zero_gain (xb xc xs : ℝ) (hxb : 0 < xb) (hxc : 0 < xc) (hxs : 0 < xs) (hne : xs + 0 * xc ≠ 0) :
    deriv (fun gb ↦ (gb * xb + xc) / (xs + gb * xc)) 0 = (xb * xs - xc ^ 2) / xs ^ 2 := by
  have hder : HasDerivAt (fun gb ↦ (gb * xb + xc) / (xs + gb * xc)) _ 0 :=
    (((hasDerivAt_id' _).mul_const xb).add_const xc).fun_div (((hasDerivAt_id' _).mul_const xc).const_add xs) (by positivity)
  rw [hder.deriv]
  ring

/-- The derivative of the fall ratio with respect to the body-node capacitance xc, taken at xc = 0 with xb and xs fixed and divided by the uncoupled ratio gb·xb/xs, is 1/(gb·xb) − gb/xs. -/
theorem relative_deriv_fall_ratio_wrt_coupling_at_zero_coupling (xb xs gb : ℝ) (hxb : 0 < xb) (hxs : 0 < xs) (hgb : 0 < gb) (hne : xs + gb * 0 ≠ 0) :
    deriv (fun xc ↦ (gb * xb + xc) / (xs + gb * xc)) 0 / (gb * xb / xs) = 1 / (gb * xb) - gb / xs := by
  have hder : HasDerivAt (fun xc ↦ (gb * xb + xc) / (xs + gb * xc)) _ 0 :=
    ((hasDerivAt_id' _).const_add (gb * xb)).fun_div (((hasDerivAt_id' _).const_mul gb).const_add xs) (by positivity)
  rw [hder.deriv]
  field_simp
  ring

/-- The local exponent of the fall ratio in the current gain is gb·(xb·xs − xc²)/((xs + gb·xc)·(gb·xb + xc)). -/
theorem local_gain_exponent_of_fall_ratio (xb xc xs gb ks ex : ℝ) (hxb : 0 < xb) (hxc : 0 < xc) (hxs : 0 < xs) (hgb : 0 < gb)
    (eks : ks = (gb * xb + xc) / (xs + gb * xc))
    (eex : ex = gb * deriv (fun gb ↦ (gb * xb + xc) / (xs + gb * xc)) gb / ks) :
    ex = gb * (xb * xs - xc ^ 2) / ((xs + gb * xc) * (gb * xb + xc)) := by
  subst eex eks
  have hder : HasDerivAt (fun gb ↦ (gb * xb + xc) / (xs + gb * xc)) _ gb :=
    (((hasDerivAt_id' _).mul_const xb).add_const xc).fun_div (((hasDerivAt_id' _).mul_const xc).const_add xs) (by positivity)
  rw [hder.deriv]
  field_simp
  ring

end NodeToBodyVoltageFallRatio
